import Mathlib

/-!
# Primary voltage and leakage flux in a ferrite-coupled toroidal plasma source

A plasma fills a closed channel that threads ferrite cores and is driven as the secondary of a transformer. The voltage around the plasma loop is v·sin(om·t), where v is its peak value, om the angular frequency and t the time. Magnetic flux through the loop is counted positive by the right-hand rule, and the core flux has no steady part.

The primary winding has n turns and no resistance. Each turn links the whole core flux, and a current entering the positive terminal produces positive flux. In the first theorem all flux through the loop runs inside the cores. In the second, the plasma is a resistance res around the loop, and its current also produces a flux outside the cores, equal to the constant leakage inductance ind times the current.
-/

open Real

namespace PrimaryVoltageAndLeakageFluxIn

/-- For the core flux Φ(t) = (v/om)·cos(om·t), the voltage n·dΦ/dt of a primary winding with n turns equals −n·v·sin(om·t). -/
theorem primary_voltage_from_core_flux (v om t n : ℝ) (hv : 0 < v) (hom : 0 < om) (ht : 0 < t) (hn : 0 < n) :
    n * deriv (fun t ↦ v / om * cos (om * t)) t = (-n) * v * sin (om * t) := by
  have hder : HasDerivAt (fun t ↦ v / om * cos (om * t)) _ t :=
    ((hasDerivAt_id' _).const_mul om).cos.const_mul (v / om)
  rw [hder.deriv]
  field_simp

/-- Let the core flux be Φ(t) = (v/om)·(cos(om·t) − (om·ind/res)·sin(om·t)) and the plasma current i(t) = (v/res)·sin(om·t). Then −dΦ/dt − ind·di/dt equals the loop voltage v·sin(om·t). -/
theorem core_flux_with_leakage_satisfies_faraday_law (v om t res ind : ℝ) (hv : 0 < v) (hom : 0 < om) (ht : 0 < t) (hres : 0 < res)
    (hind : 0 < ind) :
    (-deriv (fun t ↦ v / om * (cos (om * t) - om * ind / res * sin (om * t))) t) - ind * deriv (fun t ↦ v / res * sin (om * t)) t = v * sin (om * t) := by
  have hder1 : HasDerivAt (fun t ↦ v / om * (cos (om * t) - om * ind / res * sin (om * t))) _ t :=
    (((hasDerivAt_id' _).const_mul om).cos.fun_sub (((hasDerivAt_id' _).const_mul om).sin.const_mul (om * ind / res))).const_mul (v / om)
  have hder2 : HasDerivAt (fun t ↦ v / res * sin (om * t)) _ t :=
    ((hasDerivAt_id' _).const_mul om).sin.const_mul (v / res)
  rw [hder1.deriv, hder2.deriv]
  field_simp
  ring

end PrimaryVoltageAndLeakageFluxIn
